import Mathlib

/-!
# Circular path of a rigid metal strip whose edges etch at unequal speeds

A long, rigid platinum strip of width b sinks into silicon by metal-assisted etching. In cross-section, its edges advance along the strip's current normal at constant speeds v1 and v2, with v2 > 0 and d = v1 − v2 > 0. At time t = 0 the strip lies flat, with its midpoint at the origin. The sideways coordinate is positive towards the initial position of the faster edge 1, and depth is positive into the silicon.

The strip turns at angular velocity w = (v1 − v2)/b, so its tilt is w·t and its normal is (−sin(w·t), cos(w·t)). The midpoint follows (−Rc·(1 − cos(w·t)), Rc·sin(w·t)), a circle of radius Rc = b·(v1 + v2)/(2·(v1 − v2)). Edges 1 and 2 lie at the midpoint plus and minus (b/2)·(cos(w·t), sin(w·t)); R1 and R2 are the radii of their paths. In the differentiated positions, Rc and w are written out with v1 = v2 + d.
-/

open Real

namespace CircularPathOfARigidMetal

/-- The time derivative of the faster edge's sideways position, −Rc·(1 − cos(w·t)) + (b/2)·cos(w·t), is −v1·sin(w·t). -/
theorem fast_edge_sideways_velocity (b v2 d t v1 w : ℝ) (hb : 0 < b) (hv2 : 0 < v2) (hd : 0 < d) (ht : 0 < t)
    (hne : 2 * (v2 + d - v2) ≠ 0) (ev1 : v1 = v2 + d) (ew : w = (v1 - v2) / b) :
    deriv (fun t ↦ (-(b * (v2 + d + v2) / (2 * (v2 + d - v2)))) * (1 - cos ((v2 + d - v2) / b * t)) + b * cos ((v2 + d - v2) / b * t) / 2) t = (-v1) * sin (w * t) := by
  subst ew ev1
  have hder : HasDerivAt (fun t ↦ (-(b * (v2 + d + v2) / (2 * (v2 + d - v2)))) * (1 - cos ((v2 + d - v2) / b * t)) + b * cos ((v2 + d - v2) / b * t) / 2) _ t :=
    ((((hasDerivAt_id' _).const_mul ((v2 + d - v2) / b)).cos.const_sub 1).const_mul (-(b * (v2 + d + v2) / (2 * (v2 + d - v2))))).fun_add ((((hasDerivAt_id' _).const_mul ((v2 + d - v2) / b)).cos.const_mul b).div_const 2)
  rw [hder.deriv]
  grind

/-- The time derivative of the faster edge's depth, Rc·sin(w·t) + (b/2)·sin(w·t), is v1·cos(w·t). -/
theorem fast_edge_depth_velocity (b v2 d t v1 w : ℝ) (hb : 0 < b) (hv2 : 0 < v2) (hd : 0 < d) (ht : 0 < t)
    (hne : 2 * (v2 + d - v2) ≠ 0) (ev1 : v1 = v2 + d) (ew : w = (v1 - v2) / b) :
    deriv (fun t ↦ b * (v2 + d + v2) / (2 * (v2 + d - v2)) * sin ((v2 + d - v2) / b * t) + b * sin ((v2 + d - v2) / b * t) / 2) t = v1 * cos (w * t) := by
  subst ew ev1
  have hder : HasDerivAt (fun t ↦ b * (v2 + d + v2) / (2 * (v2 + d - v2)) * sin ((v2 + d - v2) / b * t) + b * sin ((v2 + d - v2) / b * t) / 2) _ t :=
    (((hasDerivAt_id' _).const_mul ((v2 + d - v2) / b)).sin.const_mul (b * (v2 + d + v2) / (2 * (v2 + d - v2)))).fun_add ((((hasDerivAt_id' _).const_mul ((v2 + d - v2) / b)).sin.const_mul b).div_const 2)
  rw [hder.deriv]
  grind

/-- The time derivative of the slower edge's sideways position, −Rc·(1 − cos(w·t)) − (b/2)·cos(w·t), is −v2·sin(w·t). -/
theorem slow_edge_sideways_velocity (b v2 d t v1 w : ℝ) (hb : 0 < b) (hv2 : 0 < v2) (hd : 0 < d) (ht : 0 < t)
    (hne : 2 * (v2 + d - v2) ≠ 0) (ev1 : v1 = v2 + d) (ew : w = (v1 - v2) / b) :
    deriv (fun t ↦ (-(b * (v2 + d + v2) / (2 * (v2 + d - v2)))) * (1 - cos ((v2 + d - v2) / b * t)) - b * cos ((v2 + d - v2) / b * t) / 2) t = (-v2) * sin (w * t) := by
  subst ew ev1
  have hder : HasDerivAt (fun t ↦ (-(b * (v2 + d + v2) / (2 * (v2 + d - v2)))) * (1 - cos ((v2 + d - v2) / b * t)) - b * cos ((v2 + d - v2) / b * t) / 2) _ t :=
    ((((hasDerivAt_id' _).const_mul ((v2 + d - v2) / b)).cos.const_sub 1).const_mul (-(b * (v2 + d + v2) / (2 * (v2 + d - v2))))).fun_sub ((((hasDerivAt_id' _).const_mul ((v2 + d - v2) / b)).cos.const_mul b).div_const 2)
  rw [hder.deriv]
  grind

/-- The time derivative of the slower edge's depth, Rc·sin(w·t) − (b/2)·sin(w·t), is v2·cos(w·t). -/
theorem slow_edge_depth_velocity (b v2 d t v1 w : ℝ) (hb : 0 < b) (hv2 : 0 < v2) (hd : 0 < d) (ht : 0 < t)
    (hne : 2 * (v2 + d - v2) ≠ 0) (ev1 : v1 = v2 + d) (ew : w = (v1 - v2) / b) :
    deriv (fun t ↦ b * (v2 + d + v2) / (2 * (v2 + d - v2)) * sin ((v2 + d - v2) / b * t) - b * sin ((v2 + d - v2) / b * t) / 2) t = v2 * cos (w * t) := by
  subst ew ev1
  have hder : HasDerivAt (fun t ↦ b * (v2 + d + v2) / (2 * (v2 + d - v2)) * sin ((v2 + d - v2) / b * t) - b * sin ((v2 + d - v2) / b * t) / 2) _ t :=
    (((hasDerivAt_id' _).const_mul ((v2 + d - v2) / b)).sin.const_mul (b * (v2 + d + v2) / (2 * (v2 + d - v2)))).fun_sub ((((hasDerivAt_id' _).const_mul ((v2 + d - v2) / b)).sin.const_mul b).div_const 2)
  rw [hder.deriv]
  grind

/-- The radii R1 = b·v1/(v1 − v2) and R2 = b·v2/(v1 − v2) of the two edge paths differ by the width of the strip: R1 − R2 = b. -/
theorem edge_radii_differ_by_width (b v2 d v1 R1 R2 : ℝ) (hb : 0 < b) (hv2 : 0 < v2) (hd : 0 < d) (hne : v1 - v2 ≠ 0)
    (ev1 : v1 = v2 + d) (eR1 : R1 = b * v1 / (v1 - v2)) (eR2 : R2 = b * v2 / (v1 - v2)) :
    R1 - R2 = b := by
  subst eR2 eR1 ev1
  field_simp

/-- With the radius Rc = b·(v1 + v2)/(2·(v1 − v2)) of the midpoint's path, the ratio v2/v1 of the slower to the faster edge speed equals (2·Rc − b)/(2·Rc + b). -/
theorem speed_ratio_from_path_radius_and_width (b v2 d v1 Rc : ℝ) (hb : 0 < b) (hv2 : 0 < v2) (hd : 0 < d) (hne : 2 * (v1 - v2) ≠ 0)
    (hne1 : 2 * Rc + b ≠ 0) (ev1 : v1 = v2 + d) (eRc : Rc = b * (v1 + v2) / (2 * (v1 - v2))) :
    (2 * Rc - b) / (2 * Rc + b) = v2 / v1 := by
  subst eRc ev1
  grind

end CircularPathOfARigidMetal
